import Mathlib

/-!
# Electron counting at a model oxygen-terminated Ge(001)/HfO₂(001) interface

Unreconstructed p-type Ge(001), its back face saturated, meets an interfacial oxygen plane and fluorite HfO₂. Counts are per primitive surface cell, of area al²/2; al is the lattice parameter. There are Pp Ge planes and Kp metal planes (one atom each), Kp − 1 inner oxygen planes (two atoms each), one outer and NOs interfacial oxygen atoms. Ge and metal atoms bring four electrons, oxygen six, back-face saturation two. Below the gap, each Ge–Ge or back-face bond offers two places, each oxygen eight. The surplus is electrons minus places; a closed shell needs zero. xs is the missing fraction of interfacial oxygen, ys the trivalent fraction of the metal plane nearest Ge. In the depletion approximation, sg is the interface charge per area, es the elementary charge, Ns the acceptor density, eps1 germanium's absolute permittivity, z the height above the interface (negative in Ge).
-/

open Real

namespace ElectronCountingAtAModelOxygen

/-- The atom density 8/al³ of the diamond structure, times the (001) plane spacing al/4, times the cell area al²/2, equals one Ge atom per cell in each plane. -/
theorem one_ge_atom_per_cell_in_each_plane (al : ℝ) (hal : 0 < al) :
    8 / al ^ 3 * (al / 4) * (al ^ 2 / 2) = 1 := by
  field_simp
  ring

/-- The valence electrons per cell minus the places below the gap equal 2 + 4·1/2 − 2·NOs, whatever the numbers Pp and Kp of Ge and metal planes. This is two dangling-bond electrons plus half the electrons of one metal plane, less two for each interfacial oxygen atom. -/
theorem electron_surplus_independent_of_plane_numbers (NOs Kp Pp : ℝ) (hNOs : 0 < NOs) (hKp : 0 < Kp) (hPp : 0 < Pp) :
    4 * Pp + 2 + 4 * Kp + 6 * (NOs + 2 * (Kp - 1) + 1) - (2 * (2 * (Pp - 1) + 2) + 8 * (NOs + 2 * (Kp - 1) + 1)) = 2 + 4 * 1 / 2 - 2 * NOs := by
  ring

/-- The field −es·Ns·(z + W)/eps1 of a depletion layer of width W = sg/(es·Ns) has the derivative −es·Ns/eps1 with respect to z. This is the charge density of the ionised acceptors divided by the permittivity. -/
theorem depletion_field_slope_eq_charge_density_div_permittivity (es Ns eps1 sg z : ℝ) (hes : 0 < es) (hNs : 0 < Ns) (heps1 : 0 < eps1) (hsg : 0 < sg) :
    deriv (fun z ↦ (-es) * Ns * (z + sg / (es * Ns)) / eps1) z = (-es) * Ns / eps1 := by
  have hder : HasDerivAt (fun z ↦ (-es) * Ns * (z + sg / (es * Ns)) / eps1) _ z :=
    (((hasDerivAt_id' _).add_const (sg / (es * Ns))).const_mul ((-es) * Ns)).div_const eps1
  rw [hder.deriv]
  ring

/-- With 2(1 − xs) interfacial oxygen atoms per cell and a fraction ys of the metal plane nearest the germanium having valence 3 instead of 4, the expression for the electron surplus per cell reduces to 4·xs − ys. -/
theorem electron_surplus_with_missing_oxygen_and_trivalent_metal (xs ys : ℝ) (hxs : 0 < xs) (hys : 0 < ys) :
    2 + 4 * 1 / 2 - ys * (4 - 3) * 1 - 2 * 2 * (1 - xs) = 4 * xs - ys := by
  ring

end ElectronCountingAtAModelOxygen
